import Mathlib

/-!
# Alpha flux from a bismuth foil: response to height, thickness and thermal expansion

A uniform, isotropic Bi-212 disk of radius a lies parallel to a DRAM die, at height h across vacuum. Alphas fly straight, with a single range R in bismuth; rim effects are ignored. Φ is the on-axis flux at the die, J the lower face's emissivity, mc = h/√(a²+h²) the cosine of the half-angle the disk subtends, and tau the foil thickness divided by R.

These model results are premises. A thick foil (tau ≥ 1) has J = J₀ and Φ = J₀(1−mc²) = J₀a²/(a²+h²). For mc ≤ tau ≤ 1, Φ = J₀(2·tau−tau²−mc²). A thin source (tau → 0) has Φ = J(1−mc), with logarithmic slopes −mc(1+mc) in h and +mc(1+mc) in a. Expanding a thin film by linear strain ε at fixed h scales a by 1+ε and J by (1+ε)⁻².
-/

open Real

namespace AlphaFluxFromABismuthFoil

/-- For a thick foil, with Φ/J₀ = a²/(a² + h²), the logarithmic slope of the flux with height, h·d(ln(Φ/J₀))/dh, equals −2h²/(a² + h²). -/
theorem thick_foil_flux_log_slope_in_height (a h : ℝ) (ha : 0 < a) (hh : 0 < h) :
    h * deriv (fun h ↦ log (a ^ 2 / (a ^ 2 + h ^ 2))) h = (-2) * h ^ 2 / (a ^ 2 + h ^ 2) := by
  have hder : HasDerivAt (fun h ↦ log (a ^ 2 / (a ^ 2 + h ^ 2))) _ h :=
    ((hasDerivAt_const _ (a ^ 2)).fun_div (((hasDerivAt_id' _).fun_pow 2).const_add (a ^ 2)) (by positivity)).log (by positivity)
  rw [hder.deriv]
  field_simp
  ring

/-- The magnitude mc(1 + mc) of the thin source's logarithmic slope with height, minus the thick foil's magnitude 2mc², equals mc(1 − mc). -/
theorem thin_minus_thick_height_slope_magnitude (mc : ℝ) (hmc : 0 < mc) :
    mc * (1 + mc) - 2 * mc ^ 2 = mc * (1 - mc) := by
  ring

/-- In units of J₀, the thick-foil flux 1 − mc² minus the expression 2·tau − tau² − mc², which is the flux of a foil thinned to mc ≤ tau ≤ 1, equals (1 − tau)². -/
theorem flux_loss_on_thinning_foil (tau mc : ℝ) (htau : 0 < tau) (hmc : 0 < mc) :
    1 - mc ^ 2 - (2 * tau - tau ^ 2 - mc ^ 2) = (1 - tau) ^ 2 := by
  ring

/-- The first-order relative change of a thin film's flux per unit strain, mc(1 + mc) from widening plus −2 from the reduced emissivity, factors as −(1 − mc)(2 + mc). -/
theorem thin_film_strain_coefficient_factorization (mc : ℝ) (hmc : 0 < mc) :
    mc * (1 + mc) - 2 = (-(1 - mc)) * (2 + mc) := by
  ring

end AlphaFluxFromABismuthFoil
